import Mathlib

/-!
# Microwave-to-optical conversion through a mechanical mode: internal efficiency and photon balance

A mechanical mode coupled to a microwave cavity and an optical cavity converts microwave photons into optical ones. Each cavity is pumped one mechanical frequency below resonance. The premises are linearised weak coupling, resolved sidebands, memoryless baths and a steady resonant microwave signal, with no optical input signal.

Ge and Go are the pump-enhanced microwave and optical coupling rates to the mechanical mode. ke, ko and gam are the total energy decay rates of the microwave, optical and mechanical modes. he is the microwave port's decay rate divided by ke. The cooperativities are Ce = 4Ge²/(ke·gam) and Co = 4Go²/(ko·gam), and D = 1 + Ce + Co. The variables x and y stand for Ce and Co, respectively. The internal efficiency 4·Ce·Co/D² and the photon flux fractions come from the steady-state amplitudes and are taken as given.
-/

open Real

namespace MicrowaveToOpticalConversionThroughA

/-- For positive microwave cooperativity x and optical cooperativity y, x/(1 + x) minus the internal efficiency 4xy/(1 + x + y)² equals the square (1 + x − y)² times the factor x/((1 + x)(1 + x + y)²). -/
theorem internal_efficiency_gap_eq_weighted_square (x y : ℝ) (hx : 0 < x) (hy : 0 < y) :
    x / (1 + x) - 4 * x * y / (1 + x + y) ^ 2 = x * (1 + x - y) ^ 2 / ((1 + x) * (1 + x + y) ^ 2) := by
  field_simp
  ring

/-- Four fractions of the incoming signal photon flux add up to 1. In order, they are the fraction delivered to the optical cavity (optical output and internal optical loss together), the mechanical loss, the internal microwave loss and the microwave reflection. -/
theorem photon_flux_fractions_sum_to_one (Go Ge ko ke gam he Ce Co D : ℝ) (hGo : 0 < Go) (hGe : 0 < Ge) (hko : 0 < ko)
    (hke : 0 < ke) (hgam : 0 < gam) (hhe : 0 < he) (eCe : Ce = 4 * Ge ^ 2 / (ke * gam))
    (eCo : Co = 4 * Go ^ 2 / (ko * gam)) (eD : D = 1 + Ce + Co) :
    4 * he * Ce * Co / D ^ 2 + 4 * he * Ce / D ^ 2 + 4 * he * (1 - he) * (1 + Co) ^ 2 / D ^ 2 + (1 - 2 * he * (1 + Co) / D) ^ 2 = 1 := by
  subst eD eCo eCe
  field_simp
  ring

end MicrowaveToOpticalConversionThroughA
